import Mathlib

/-!
# Creeping flow of solder paste ahead of a squeegee blade

A squeegee blade pushes solder paste over a flat stencil. The paste is an incompressible Newtonian liquid of constant viscosity m in steady, two-dimensional creeping flow, without slip at the walls. It fills the wedge of opening angle A between stencil (θ = 0) and blade face (θ = A). In the frame of the blade, the stencil moves towards the blade tip at speed U; r is the distance from the tip.

The velocity component in the direction of increasing θ is −f(θ), with f(θ) = a sin θ + c θ sin θ + d θ cos θ and

a = −UA²/(A² − sin² A),
c = U(A − sin A cos A)/(A² − sin² A),
d = U sin² A/(A² − sin² A).

The pressure in excess of its constant value far from the tip is 2m(c sin θ + d cos θ)/r.
-/

open Real

namespace CreepingFlowOfSolderPasteAhead

/-- With the given coefficients a, c and d, f(A) = 0: the velocity component perpendicular to the blade face vanishes there. -/
theorem normal_velocity_zero_at_blade_face (A U : ℝ) (hA : 0 < A) (hU : 0 < U) (hne : A ^ 2 - (sin A) ^ 2 ≠ 0) :
    (-U) * A ^ 2 / (A ^ 2 - (sin A) ^ 2) * sin A + U * (A - sin A * cos A) / (A ^ 2 - (sin A) ^ 2) * A * sin A + U * (sin A) ^ 2 / (A ^ 2 - (sin A) ^ 2) * A * cos A = 0 := by
  ring

/-- At θ = A, the expression for the excess pressure becomes 2mUA sin A/(r(A² − sin² A)), the excess pressure on the blade face at distance r from the tip. -/
theorem excess_pressure_on_blade_face (A U r m : ℝ) (hA : 0 < A) (hU : 0 < U) (hr : 0 < r) (hm : 0 < m)
    (hne : A ^ 2 - (sin A) ^ 2 ≠ 0) (hne1 : r * (A ^ 2 - (sin A) ^ 2) ≠ 0) :
    2 * m * (U * (A - sin A * cos A) / (A ^ 2 - (sin A) ^ 2) * sin A + U * (sin A) ^ 2 / (A ^ 2 - (sin A) ^ 2) * cos A) / r = 2 * m * U * A * sin A / (r * (A ^ 2 - (sin A) ^ 2)) := by
  field_simp
  ring

end CreepingFlowOfSolderPasteAhead
